import Mathlib

/-!
# Algebraic steps toward Clausen's formula, used for the bcc lattice Green's function

Clausen's formula writes a ₃F₂ series as the square of a Gauss series; through it the bcc lattice Green's function becomes proportional to a squared elliptic integral. Its derivation seeks a differential equation for u = y², where y = F(a,b;c;z). With θ = z d/dz, s = a + b, p = ab and B = c − 1 − sz, the premise is the hypergeometric equation (1 − z)θ²y = pz·y − B·θy. The product rule gives θu = 2y·θy and θ²u = 2(θy)² + 2y·θ²y. Define w = 2(1 − z)(θy)².

In the theorems, cc is c, y0 is the value of y at z, y1 is θy at z, and t is a real variable standing for θ. The theorems are polynomial identities, stated for positive real variables, with the product rule and hypergeometric equation already substituted.
-/

open Real

namespace AlgebraicStepsTowardClausenSFormula

/-- With the derivatives of u = y² expanded and θ²y eliminated by the hypergeometric equation, the expression (1 − z)θ²u + B·θu − 2pz·u reduces to w = 2(1 − z)(θy)². -/
theorem operator_on_squared_solution_equals_w (s p cc y0 y1 z : ℝ) (hs : 0 < s) (hp : 0 < p) (hcc : 0 < cc) (hy0 : 0 < y0)
    (hy1 : 0 < y1) (hz : 0 < z) :
    2 * (1 - z) * y1 ^ 2 + 2 * y0 * (p * z * y0 - (cc - 1 - s * z) * y1) + (cc - 1 - s * z) * 2 * y0 * y1 - 2 * p * z * y0 ^ 2 = 2 * (1 - z) * y1 ^ 2 := by
  ring

/-- For c = s + 1/2, so that B = s − 1/2 − sz, and with θw written as −2z(θy)² + 4θy·(pz·y − B·θy), the sum θw + (2s − 1)w equals 2pz·θu. -/
theorem first_order_relation_for_w_at_c_eq_s_add_half (s p y0 y1 z : ℝ) (hs : 0 < s) (hp : 0 < p) (hy0 : 0 < y0) (hy1 : 0 < y1) (hz : 0 < z) :
    (-2) * z * y1 ^ 2 + 4 * y1 * (p * z * y0 - (s - 1 / 2 - s * z) * y1) + (2 * s - 1) * 2 * (1 - z) * y1 ^ 2 = 2 * p * z * 2 * y0 * y1 := by
  ring

/-- With s = a + b and p = ab, the cubic (t + 2s)(t² + st + 2p) + 2pt, which appears with t = θ in the third-order equation for u, factors as (t + 2a)(t + 2b)(t + a + b). -/
theorem clausen_cubic_factorization (a b t : ℝ) (ha : 0 < a) (hb : 0 < b) (ht : 0 < t) :
    (t + 2 * (a + b)) * (t ^ 2 + (a + b) * t + 2 * a * b) + 2 * a * b * t = (t + 2 * a) * (t + 2 * b) * (t + a + b) := by
  ring

end AlgebraicStepsTowardClausenSFormula
